import Mathlib

/-!
# Two-surface multipactor: electron velocity and slopes of the resonant voltage

An electron (mass m, charge magnitude q) moves non-relativistically between flat walls at x = 0 and x = d under the uniform force (qV₀/d) sin ωt, with peak voltage V₀. Magnetic fields, collisions, space charge and image forces are neglected. Here th = ωt is the field phase, ph the launch phase, U = qV₀/(mω²d²) the dimensionless voltage, and ep = v₀/(ωd) the dimensionless emission speed from x = 0. The trajectory is x/d = ep·(th − ph) + U·((th − ph) cos ph − sin th + sin ph). Resonance means crossing in an odd number N of half-periods, a transit phase n = Nπ. For emission from rest this gives U = 1/(n cos ph + 2 sin ph). The variable y is the launch phase ph in the second theorem and π/2 − ph in the third.
-/

open Real

namespace TwoSurfaceMultipactorElectronVelocityAnd

/-- For positive th, U, ep and ph, the derivative of the dimensionless position x/d with respect to the field phase th is ep + U·(cos ph − cos th), the electron's velocity in units of ωd. -/
theorem phase_derivative_of_position_eq_velocity (th U ep ph : ℝ) (hth : 0 < th) (hU : 0 < U) (hep : 0 < ep) (hph : 0 < ph) :
    deriv (fun th ↦ ep * (th - ph) + U * ((th - ph) * cos ph - sin th + sin ph)) th = ep + U * (cos ph - cos th) := by
  have hder : HasDerivAt (fun th ↦ ep * (th - ph) + U * ((th - ph) * cos ph - sin th + sin ph)) _ th :=
    (((hasDerivAt_id' _).sub_const ph).const_mul ep).fun_add ((((((hasDerivAt_id' _).sub_const ph).mul_const (cos ph)).fun_sub (hasDerivAt_id' _).sin).add_const (sin ph)).const_mul U)
  rw [hder.deriv]
  ring

/-- For emission from rest and n > 0, the dimensionless resonant voltage 1/(n cos y + 2 sin y) has derivative −2/n² with respect to the launch phase y at y = 0. -/
theorem resonant_voltage_slope_at_zero_launch_phase (n : ℝ) (hn : 0 < n) (hne : n * cos 0 + 2 * sin 0 ≠ 0) :
    deriv (fun y ↦ 1 / (n * cos y + 2 * sin y)) 0 = (-2) / n ^ 2 := by
  have hder : HasDerivAt (fun y ↦ 1 / (n * cos y + 2 * sin y)) _ 0 :=
    (hasDerivAt_const _ 1).fun_div (((hasDerivAt_id' _).cos.const_mul n).fun_add ((hasDerivAt_id' _).sin.const_mul 2)) (by positivity)
  rw [hder.deriv]
  norm_num

/-- For emission from rest at launch phase π/2 − y and n > 0, the dimensionless resonant voltage 1/(n sin y + 2 cos y) has derivative −n/4 with respect to the offset y at y = 0. -/
theorem resonant_voltage_slope_in_offset_below_quarter_period (n : ℝ) (hn : 0 < n) (hne : n * sin 0 + 2 * cos 0 ≠ 0) :
    deriv (fun y ↦ 1 / (n * sin y + 2 * cos y)) 0 = (-n) / 4 := by
  have hder : HasDerivAt (fun y ↦ 1 / (n * sin y + 2 * cos y)) _ 0 :=
    (hasDerivAt_const _ 1).fun_div (((hasDerivAt_id' _).sin.const_mul n).fun_add ((hasDerivAt_id' _).cos.const_mul 2)) (by positivity)
  rw [hder.deriv]
  norm_num

end TwoSurfaceMultipactorElectronVelocityAnd
